import Mathlib

/-!
# Electron density at the contact of a porous TiO₂ film

A porous TiO₂ film lies on a conducting substrate, with electrolyte in its pores, in the dark under forward bias. Electrons enter from the substrate, move by diffusion alone and recombine at a first-order rate; none cross the outer face. At the contact they are in equilibrium with the substrate and obey Boltzmann statistics.

The elementary charge is q, the thermal energy k_BT is th, and v is the height of the substrate Fermi level above the electrolyte's redox level, divided by q. The electron density is m in equilibrium with the electrolyte and ncs at the contact under bias v. The depth x is measured from the contact, l is the film thickness, and k is the reciprocal of the diffusion length √(Dτ), with diffusion coefficient D and electron lifetime τ. The steady excess density over m, divided by its value at the contact, is cosh(k(l − x))/cosh(kl).
-/

open Real

namespace ElectronDensityAtTheContactOf

/-- The derivative of the Boltzmann contact density m·exp(qv/th) with respect to the voltage v is q·ncs/th, where ncs is the contact density at that voltage. -/
theorem deriv_contact_density_wrt_voltage (q th m v ncs : ℝ) (hq : 0 < q) (hth : 0 < th) (hm : 0 < m) (hv : 0 < v)
    (encs : ncs = m * exp (q * v / th)) :
    deriv (fun v ↦ m * exp (q * v / th)) v = q * ncs / th := by
  subst encs
  have hder : HasDerivAt (fun v ↦ m * exp (q * v / th)) _ v :=
    (((hasDerivAt_id' _).const_mul q).div_const th).exp.const_mul m
  rw [hder.deriv]
  ring

/-- The relative excess density cosh(k(l − x))/cosh(kl) has the negative slope k·tanh(kl) with respect to depth at the contact, x = 0, counted as a positive rate of decrease. -/
theorem neg_slope_of_relative_excess_density_at_contact (k l : ℝ) (hk : 0 < k) (hl : 0 < l) :
    -deriv (fun x ↦ cosh (k * (l - x)) / cosh (k * l)) 0 = k * tanh (k * l) := by
  have hder : HasDerivAt (fun x ↦ cosh (k * (l - x)) / cosh (k * l)) _ 0 :=
    (((hasDerivAt_id' _).const_sub l).const_mul k).cosh.div_const (cosh (k * l))
  rw [hder.deriv]
  simp only [Real.sinh_eq, Real.cosh_eq, Real.tanh_eq_sinh_div_cosh]
  field_simp
  ring

end ElectronDensityAtTheContactOf
